import Mathlib

/-!
# Bloembergen–Purcell–Pound relaxation: identities for the T₁ minimum and its flanks

An isolated pair of identical spin-½ nuclei, with gyromagnetic ratio γ and fixed separation r, reorients isotropically with correlation time tau. The Larmor frequency w and dipolar coupling b = μ₀γ²ħ/(4πr³) are angular frequencies, and x = w·tau. For weak coupling (b ≪ w, b·tau ≪ 1) and ħw ≪ kT, the spin-lattice relaxation rate is rate = 1/T₁ = 3b²·fx/(10w), with fx = x/(1 + x²) + 4x/(1 + 4x²). This formula is taken as given.

Qx = 1 + 5x² + 4x⁴ is the common denominator of fx. Px = 32x⁶ + 20x⁴ + x² − 5 is the polynomial whose positive root locates the minimum of T₁ as tau varies. The asymptotes of T₁ are T₁(fast) = 2/(3b²·tau) for x ≪ 1 and T₁(slow) = 5w²·tau/(3b²) for x ≫ 1. The variables x, tau, w and b are positive.
-/

open Real

namespace BloembergenPurcellPoundRelaxationIdentitiesFor

/-- The two Lorentzian terms of the relaxation rate, x/(1 + x²) + 4x/(1 + 4x²), add up to x(5 + 8x²)/Qx. -/
theorem rate_shape_function_as_single_fraction (x Qx fx : ℝ) (hx : 0 < x) (eQx : Qx = 1 + 5 * x ^ 2 + 4 * x ^ 4)
    (efx : fx = x / (1 + x ^ 2) + 4 * x / (1 + 4 * x ^ 2)) :
    fx = x * (5 + 8 * x ^ 2) / Qx := by
  subst efx eQx
  field_simp
  ring

/-- The expression 32x²(4x⁴ − 1) − (8x² − 5)(12x⁴ + 5x² − 1), whose vanishing is the condition for the T₁ minimum, expands to the polynomial Px. -/
theorem t1_minimum_condition_expands_to_polynomial (x Px : ℝ) (hx : 0 < x) (ePx : Px = 32 * x ^ 6 + 20 * x ^ 4 + x ^ 2 - 5) :
    32 * x ^ 2 * (4 * x ^ 4 - 1) - (8 * x ^ 2 - 5) * (12 * x ^ 4 + 5 * x ^ 2 - 1) = Px := by
  subst ePx
  ring

/-- The relative deviation of the fast-motion asymptote from T₁ is 1 − T₁(fast)/T₁ = x²(17 + 20x²)/[5(1 + 5x² + 4x⁴)], where x = w·tau. -/
theorem relative_deviation_from_fast_flank (tau w b rate : ℝ) (htau : 0 < tau) (hw : 0 < w) (hb : 0 < b)
    (erate : rate = 3 * b ^ 2 / (10 * w) * (w * tau / (1 + (w * tau) ^ 2) + 4 * (w * tau) / (1 + 4 * (w * tau) ^ 2))) :
    1 - rate * 2 / (3 * b ^ 2 * tau) = (w * tau) ^ 2 * (17 + 20 * (w * tau) ^ 2) / (5 * (1 + 5 * (w * tau) ^ 2 + 4 * (w * tau) ^ 4)) := by
  subst erate
  field_simp
  ring

/-- The relative deviation of the slow-motion asymptote from T₁ is 1 − T₁(slow)/T₁ = (2 + 5x²)/[2(1 + 5x² + 4x⁴)], where x = w·tau. -/
theorem relative_deviation_from_slow_flank (tau w b rate : ℝ) (htau : 0 < tau) (hw : 0 < w) (hb : 0 < b)
    (erate : rate = 3 * b ^ 2 / (10 * w) * (w * tau / (1 + (w * tau) ^ 2) + 4 * (w * tau) / (1 + 4 * (w * tau) ^ 2))) :
    1 - rate * 5 * w ^ 2 * tau / (3 * b ^ 2) = (2 + 5 * (w * tau) ^ 2) / (2 * (1 + 5 * (w * tau) ^ 2 + 4 * (w * tau) ^ 4)) := by
  subst erate
  field_simp
  ring

end BloembergenPurcellPoundRelaxationIdentitiesFor
